import Mathlib

/-!
# Back-donation energy of CO on a metal and the position of the 2π* level

CO stands on a metal surface; its two empty 2π* orbitals, at energy x above the Fermi level, accept electrons from filled metal levels. The coupled metal states have filled fraction ff, with the filled part's centroid at energy −a; Dl = x + a, and u is a filled level's energy minus the centroid. v² is the mean squared coupling of the two orbitals to the metal; y is one orbital's squared coupling.

Premises, for a narrow band (all filled levels at the centroid): the back-donation energy to second order in the coupling is −4·ff·v²/Dl; for ff = 1, each orbital (both spins) contributes −(√(Dl² + 4y) − Dl) to all orders. A GGA density functional places the 2π* level too low by dl relative to a reference, all else equal; where dl appears, Dl is the GGA value.
-/

open Real

namespace BackDonationEnergyOfCoOn

/-- For Dl > 0 and a level at u > 0 above the centroid with u ≠ Dl, the inverse excitation energy 1/(Dl − u) equals 1/Dl + u/Dl² plus the remainder u²/(Dl²(Dl − u)). -/
theorem inverse_excitation_energy_expansion_about_centroid (Dl u : ℝ) (hDl : 0 < Dl) (hu : 0 < u) (hne : Dl - u ≠ 0) (hne1 : Dl ^ 2 * (Dl - u) ≠ 0) :
    1 / (Dl - u) = 1 / Dl + u / Dl ^ 2 + u ^ 2 / (Dl ^ 2 * (Dl - u)) := by
  field_simp
  ring

/-- The second-order back-donation energy at the reference separation Dl + dl minus that at the GGA separation Dl equals 4·ff·v²·dl/(Dl(Dl + dl)). -/
theorem second_order_reference_minus_gga_energy (v Dl dl ff : ℝ) (hv : 0 < v) (hDl : 0 < Dl) (hdl : 0 < dl) (hff : 0 < ff) :
    (-4) * ff * v ^ 2 / (Dl + dl) + 4 * ff * v ^ 2 / Dl = 4 * ff * v ^ 2 * dl / (Dl * (Dl + dl)) := by
  field_simp
  ring

/-- The derivative of the second-order back-donation energy −4·ff·v²/(x + a) with respect to the 2π* energy x is 4·ff·v²/(x + a)². -/
theorem second_order_energy_slope_in_level_position (x a v ff : ℝ) (hx : 0 < x) (ha : 0 < a) (hv : 0 < v) (hff : 0 < ff) :
    deriv (fun x ↦ (-4) * ff * v ^ 2 / (x + a)) x = 4 * ff * v ^ 2 / (x + a) ^ 2 := by
  have hder : HasDerivAt (fun x ↦ (-4) * ff * v ^ 2 / (x + a)) _ x :=
    (hasDerivAt_const _ ((-4) * ff * v ^ 2)).fun_div ((hasDerivAt_id' _).add_const a) (by positivity)
  rw [hder.deriv]
  ring

/-- The correction linear in the level error, 4·ff·v²·dl/Dl², divided by the second-order overbinding 4·ff·v²·dl/(Dl(Dl + dl)) equals 1 + dl/Dl. -/
theorem ratio_of_linear_correction_to_second_order_overbinding (v Dl dl ff : ℝ) (hv : 0 < v) (hDl : 0 < Dl) (hdl : 0 < dl) (hff : 0 < ff) :
    4 * ff * v ^ 2 * dl / Dl ^ 2 / (4 * ff * v ^ 2 * dl / (Dl * (Dl + dl))) = 1 + dl / Dl := by
  field_simp

/-- For a completely filled narrow band, the derivative of one orbital's energy contribution −(√(Dl² + 4y) − Dl) with respect to the separation Dl is 1 − Dl/√(Dl² + 4y). -/
theorem filled_narrow_band_orbital_energy_slope (Dl y : ℝ) (hDl : 0 < Dl) (hy : 0 < y) :
    deriv (fun Dl ↦ -(√(Dl ^ 2 + 4 * y) - Dl)) Dl = 1 - Dl / √(Dl ^ 2 + 4 * y) := by
  have hder : HasDerivAt (fun Dl ↦ -(√(Dl ^ 2 + 4 * y) - Dl)) _ Dl :=
    (((((hasDerivAt_id' _).fun_pow 2).add_const (4 * y)).sqrt (by positivity)).fun_sub (hasDerivAt_id' _)).fun_neg
  rw [hder.deriv]
  ring

end BackDonationEnergyOfCoOn
